import Mathlib

/-!
# Coexistence potentials of the hydride phases on Si(100)

Hydrogen on a Si(100) surface forms three ordered phases: 2×1, 3×1 and 1×1, with 1, 4/3 and 2 hydrogen atoms per surface silicon atom. G1, G3 and G2, in this order, are their surface free energies per surface silicon atom at one fixed temperature, taken as independent of gas pressure. All phases have the same number of surface silicon atoms per area.

A reservoir fixes the chemical potential μ per hydrogen atom. The grand potential per surface silicon atom is the free energy minus μ times the coverage. Two phases coexist at the μ where their grand potentials are equal: 3 (G3 − G1) for 2×1 and 3×1, 3/2 (G2 − G3) for 3×1 and 1×1, and G2 − G1 for 2×1 and 1×1.
-/

open Real

namespace CoexistencePotentialsOfTheHydridePhases

/-- The coexistence potential of 3×1 and 1×1 minus that of 2×1 and 3×1 is 9/2 times the depth of the 3×1 free energy below the straight line that joins the free energies of 2×1 and 1×1 as a function of coverage. The depth counts as negative if 3×1 lies above the line. -/
theorem coexistence_potential_difference_eq_hull_depth (G1 G2 G3 : ℝ) :
    3 / 2 * (G2 - G3) - 3 * (G3 - G1) = 9 / 2 * (2 * G1 / 3 + G2 / 3 - G3) := by
  ring

/-- The coexistence potential of 2×1 and 1×1 is a weighted mean of the two coexistence potentials that involve 3×1, with weight 1/3 for the one with 2×1 and 2/3 for the one with 1×1. -/
theorem end_phase_coexistence_potential_eq_weighted_mean (G1 G2 G3 : ℝ) :
    3 * (G3 - G1) / 3 + 2 * (3 / 2 * (G2 - G3)) / 3 = G2 - G1 := by
  ring

end CoexistencePotentialsOfTheHydridePhases
